import Mathlib

/-!
# Water exchange at Hf(NMe₂)₄: enthalpy cycles and a least-squares fit

Consider the ideal-gas exchange ML + HZ → MZ + HL, with M = Hf(NMe₂)₃, L = NMe₂ and Z = OH. HML, HMZ, HHL, HHZ are the molar enthalpies of ML, MZ, HL, HZ; HMp, HHp, HLm, HZm those of M⁺, H⁺, L⁻, Z⁻. M⁺ is always in the same state. Reaction enthalpies are products minus reactants. For X = L or Z, heterolytic dissociation is MX → M⁺ + X⁻, deprotonation is HX → H⁺ + X⁻, and protonolysis is MX + H⁺ → M⁺ + HX.

yq is a reading of the exchange enthalpy, with standard deviation wq > 0; yL, yZ are readings of the protonolysis enthalpies of ML, MZ, each with standard deviation wp > 0. Errors are independent. Trial protonolysis enthalpies xL, xZ are fitted using χ² = (xL−xZ−yq)²/wq² + (xL−yL)²/wp² + (xZ−yZ)²/wp². Write r = yq−yL+yZ (closure error) and S = wq²+2wp².
-/

open Real

namespace WaterExchangeAtHfNmeEnthalpy

/-- The exchange enthalpy is the sum of a bond term, the heterolytic dissociation enthalpy of ML minus that of MZ, and an acid term, the deprotonation enthalpy of HZ minus that of HL. -/
theorem exchange_enthalpy_eq_bond_term_add_acid_term (HML HHZ HMZ HHL HMp HLm HZm HHp : ℝ) :
    HMp + HLm - HML - (HMp + HZm - HMZ) + (HHp + HZm - HHZ - (HHp + HLm - HHL)) = HMZ + HHL - HML - HHZ := by
  ring

/-- The enthalpy of ML + H⁺ → M⁺ + HL equals the heterolytic dissociation enthalpy of ML minus the deprotonation enthalpy of HL. -/
theorem protonolysis_enthalpy_eq_dissociation_sub_deprotonation (HML HHL HMp HLm HHp : ℝ) :
    HMp + HHL - HML - HHp = HMp + HLm - HML - (HHp + HLm - HHL) := by
  ring

/-- The protonolysis enthalpy of ML minus that of MZ equals the enthalpy of the exchange ML + HZ → MZ + HL. -/
theorem exchange_enthalpy_eq_difference_of_protonolysis_enthalpies (HML HHZ HMZ HHL HMp HHp : ℝ) :
    HMp + HHL - HML - HHp - (HMp + HHZ - HMZ - HHp) = HMZ + HHL - HML - HHZ := by
  ring

/-- With xZ held at yZ − wp²·r/S, the derivative of χ² with respect to xL vanishes at xL = yL + wp²·r/S. -/
theorem chi_squared_stationary_in_amide_protonolysis_enthalpy (yq yL yZ wq wp : ℝ) (hwq : 0 < wq) (hwp : 0 < wp) :
    deriv (fun xL ↦ (xL - (yZ - wp ^ 2 * (yq - yL + yZ) / (wq ^ 2 + 2 * wp ^ 2)) - yq) ^ 2 / wq ^ 2 + (xL - yL) ^ 2 / wp ^ 2 + (yZ - wp ^ 2 * (yq - yL + yZ) / (wq ^ 2 + 2 * wp ^ 2) - yZ) ^ 2 / wp ^ 2) (yL + wp ^ 2 * (yq - yL + yZ) / (wq ^ 2 + 2 * wp ^ 2)) = 0 := by
  have hder : HasDerivAt (fun xL ↦ (xL - (yZ - wp ^ 2 * (yq - yL + yZ) / (wq ^ 2 + 2 * wp ^ 2)) - yq) ^ 2 / wq ^ 2 + (xL - yL) ^ 2 / wp ^ 2 + (yZ - wp ^ 2 * (yq - yL + yZ) / (wq ^ 2 + 2 * wp ^ 2) - yZ) ^ 2 / wp ^ 2) _ (yL + wp ^ 2 * (yq - yL + yZ) / (wq ^ 2 + 2 * wp ^ 2)) :=
    ((((((hasDerivAt_id' _).sub_const (yZ - wp ^ 2 * (yq - yL + yZ) / (wq ^ 2 + 2 * wp ^ 2))).sub_const yq).fun_pow 2).div_const (wq ^ 2)).fun_add ((((hasDerivAt_id' _).sub_const yL).fun_pow 2).div_const (wp ^ 2))).add_const ((yZ - wp ^ 2 * (yq - yL + yZ) / (wq ^ 2 + 2 * wp ^ 2) - yZ) ^ 2 / wp ^ 2)
  rw [hder.deriv]
  field_simp
  ring

/-- With xL held at yL + wp²·r/S, the derivative of χ² with respect to xZ vanishes at xZ = yZ − wp²·r/S. -/
theorem chi_squared_stationary_in_hydroxide_protonolysis_enthalpy (yq yL yZ wq wp : ℝ) (hwq : 0 < wq) (hwp : 0 < wp) :
    deriv (fun xZ ↦ (yL + wp ^ 2 * (yq - yL + yZ) / (wq ^ 2 + 2 * wp ^ 2) - xZ - yq) ^ 2 / wq ^ 2 + (yL + wp ^ 2 * (yq - yL + yZ) / (wq ^ 2 + 2 * wp ^ 2) - yL) ^ 2 / wp ^ 2 + (xZ - yZ) ^ 2 / wp ^ 2) (yZ - wp ^ 2 * (yq - yL + yZ) / (wq ^ 2 + 2 * wp ^ 2)) = 0 := by
  have hder : HasDerivAt (fun xZ ↦ (yL + wp ^ 2 * (yq - yL + yZ) / (wq ^ 2 + 2 * wp ^ 2) - xZ - yq) ^ 2 / wq ^ 2 + (yL + wp ^ 2 * (yq - yL + yZ) / (wq ^ 2 + 2 * wp ^ 2) - yL) ^ 2 / wp ^ 2 + (xZ - yZ) ^ 2 / wp ^ 2) _ (yZ - wp ^ 2 * (yq - yL + yZ) / (wq ^ 2 + 2 * wp ^ 2)) :=
    ((((((hasDerivAt_id' _).const_sub (yL + wp ^ 2 * (yq - yL + yZ) / (wq ^ 2 + 2 * wp ^ 2))).sub_const yq).fun_pow 2).div_const (wq ^ 2)).add_const ((yL + wp ^ 2 * (yq - yL + yZ) / (wq ^ 2 + 2 * wp ^ 2) - yL) ^ 2 / wp ^ 2)).fun_add ((((hasDerivAt_id' _).sub_const yZ).fun_pow 2).div_const (wp ^ 2))
  rw [hder.deriv]
  field_simp
  ring

end WaterExchangeAtHfNmeEnthalpy
